import Mathlib

/-!
# Squares of the profile polynomials for parabolic flow over one reactive wall

A gas in steady, laminar, fully developed flow through a channel of height H carries a dilute reactant of diffusivity D. One wall consumes it with first-order rate constant k; the other is inert. Axial diffusion is neglected.

The variable eta is η = y/H, where y is the distance from the reactive wall. The velocity is 6η(1 − η) times the mean speed. Q = 1 − 3η² + 2η³ is the fraction of the flow passing between level η and the inert wall. The variable gp is g(η) = η − η³ + η⁴/2, the integral of Q from 0 to η. Downstream of the inlet region, to first order in kH/D, the concentration exceeds its wall value by (JH/D)g(η), where J is the flux into the reactive wall. The theorems take these two polynomials as hypotheses and expand their squares.
-/

open Real

namespace SquaresOfTheProfilePolynomialsFor

/-- For η > 0, the square of the concentration shape function g = η − η³ + η⁴/2 equals η² − 2η⁴ + η⁵ + η⁶ − η⁷ + η⁸/4. -/
theorem concentration_shape_squared_expansion (eta gp : ℝ) (heta : 0 < eta) (egp : gp = eta - eta ^ 3 + eta ^ 4 / 2) :
    gp ^ 2 = eta ^ 2 - 2 * eta ^ 4 + eta ^ 5 + eta ^ 6 - eta ^ 7 + eta ^ 8 / 4 := by
  subst egp
  ring

/-- For η > 0, the square of the flow fraction Q = 1 − 3η² + 2η³ equals 1 − 6η² + 4η³ + 9η⁴ − 12η⁵ + 4η⁶. -/
theorem flow_fraction_squared_expansion (eta Q : ℝ) (heta : 0 < eta) (eQ : Q = 1 - 3 * eta ^ 2 + 2 * eta ^ 3) :
    Q ^ 2 = 1 - 6 * eta ^ 2 + 4 * eta ^ 3 + 9 * eta ^ 4 - 12 * eta ^ 5 + 4 * eta ^ 6 := by
  subst eQ
  ring

end SquaresOfTheProfilePolynomialsFor
